import Mathlib

/-!
# Sensitivity of the source-bounce ceiling in two-strobe NAND sensing

All cell currents of a NAND page return through one shared source resistance R, and the source bounce is R times their sum. A strongly conducting cell's current falls linearly with the bounce, with slope −g; no other cell's current falls more steeply or rises with the bounce.

Two calibration patterns, dense and sparse, have a and b strongly conducting cells and bounces u and w; their other cells are off. The total source current in the dense pattern is j, so R = u/j. The dimensionless product κ = Rg is then (w/b − u/a)/(u − w).

In a two-strobe read, v is the first-strobe bounce, t the trip current above which a cell is locked out, and m the number of intermediate cells, which all survive the first strobe. The second-strobe bounce has the ceiling L = m(tu/j + κv).
-/

open Real

namespace SensitivityOfTheSourceBounceCeiling

/-- The partial derivative of κ with respect to the dense-pattern bounce u is −w(1/b − 1/a)/(u − w)². -/
theorem deriv_kappa_wrt_dense_bounce (u w a b : ℝ) (hu : 0 < u) (hw : 0 < w) (ha : 0 < a) (hb : 0 < b) (hne : u - w ≠ 0)
    (hne1 : (u - w) ^ 2 ≠ 0) :
    deriv (fun u ↦ (w / b - u / a) / (u - w)) u = (-w) * (1 / b - 1 / a) / (u - w) ^ 2 := by
  have hder : HasDerivAt (fun u ↦ (w / b - u / a) / (u - w)) _ u :=
    (((hasDerivAt_id' _).div_const a).const_sub (w / b)).fun_div ((hasDerivAt_id' _).sub_const w) hne
  rw [hder.deriv]
  ring

/-- The partial derivative of κ with respect to the sparse-pattern bounce w is u(1/b − 1/a)/(u − w)². -/
theorem deriv_kappa_wrt_sparse_bounce (u w a b : ℝ) (hu : 0 < u) (hw : 0 < w) (ha : 0 < a) (hb : 0 < b) (hne : u - w ≠ 0)
    (hne1 : (u - w) ^ 2 ≠ 0) :
    deriv (fun w ↦ (w / b - u / a) / (u - w)) w = u * (1 / b - 1 / a) / (u - w) ^ 2 := by
  have hder : HasDerivAt (fun w ↦ (w / b - u / a) / (u - w)) _ w :=
    (((hasDerivAt_id' _).div_const b).sub_const (u / a)).fun_div ((hasDerivAt_id' _).const_sub u) hne
  rw [hder.deriv]
  ring

/-- The partial derivative of the ceiling L with respect to the dense-pattern bounce u is m[t/j − vw(1/b − 1/a)/(u − w)²]. -/
theorem deriv_ceiling_wrt_dense_bounce (u w a b m t j v : ℝ) (hu : 0 < u) (hw : 0 < w) (ha : 0 < a) (hb : 0 < b) (hm : 0 < m)
    (ht : 0 < t) (hj : 0 < j) (hv : 0 < v) (hne : u - w ≠ 0) (hne1 : (u - w) ^ 2 ≠ 0) :
    deriv (fun u ↦ m * (t * u / j + v * (w / b - u / a) / (u - w))) u = m * (t / j - v * w * (1 / b - 1 / a) / (u - w) ^ 2) := by
  have hder : HasDerivAt (fun u ↦ m * (t * u / j + v * (w / b - u / a) / (u - w))) _ u :=
    ((((hasDerivAt_id' _).const_mul t).div_const j).fun_add (((((hasDerivAt_id' _).div_const a).const_sub (w / b)).const_mul v).fun_div ((hasDerivAt_id' _).sub_const w) hne)).const_mul m
  rw [hder.deriv]
  ring

/-- The partial derivative of the ceiling L with respect to the dense-pattern source current j is −mtu/j². -/
theorem deriv_ceiling_wrt_source_current (u w a b m t j v : ℝ) (hu : 0 < u) (hw : 0 < w) (ha : 0 < a) (hb : 0 < b) (hm : 0 < m)
    (ht : 0 < t) (hj : 0 < j) (hv : 0 < v) (hne : u - w ≠ 0) :
    deriv (fun j ↦ m * (t * u / j + v * (w / b - u / a) / (u - w))) j = (-m) * t * u / j ^ 2 := by
  have hder : HasDerivAt (fun j ↦ m * (t * u / j + v * (w / b - u / a) / (u - w))) _ j :=
    (((hasDerivAt_const _ (t * u)).fun_div (hasDerivAt_id' _) (by positivity)).add_const (v * (w / b - u / a) / (u - w))).const_mul m
  rw [hder.deriv]
  ring

end SensitivityOfTheSourceBounceCeiling
